import Mathlib

/-!
# Photovoltage offset of a photoemission barrier height: dependence on barrier and temperature

An illuminated, electrically floating metal film on an n-type semiconductor receives a charging current density J_ph. This is balanced solely by thermionic emission over a bias-independent barrier φ_B, with ideality factor 1 and Richardson constant A*. At temperature T the photovoltage is V_ph = (kT/q) ln(1 + x), where x = J_ph/J₀, J₀ = A*T² exp(−φ_B/kT), k is Boltzmann's constant and q the elementary charge. Referred to the substrate Fermi level, photoemission reads the apparent barrier φ_app = φ_B − qV_ph. The theorems differentiate these expressions.

In the barrier derivative, b = φ_B/kT is the variable and j = J_ph/(A*T²), so x = j exp(b) and b − log(1 + x) = φ_app/kT.

In the temperature derivative, t = T is the variable, b = φ_B/k and w = J_ph/A*, so x = (w/t²) exp(b/t) and t log(1 + x) = qV_ph/k.
-/

open Real

namespace PhotovoltageOffsetOfAPhotoemissionBarrier

/-- For a positive barrier, at fixed positive photocurrent and temperature, the derivative of φ_app/kT with respect to φ_B/kT is 1/(1 + x), where x = j exp(b). -/
theorem apparent_barrier_slope_wrt_true_barrier (b j : ℝ) (hb : 0 < b) (hj : 0 < j) :
    deriv (fun b ↦ b - log (1 + j * exp b)) b = 1 / (1 + j * exp b) := by
  have hder : HasDerivAt (fun b ↦ b - log (1 + j * exp b)) _ b :=
    (hasDerivAt_id' _).fun_sub ((((hasDerivAt_id' _).exp.const_mul j).const_add 1).log (by positivity))
  rw [hder.deriv]
  field_simp
  ring

/-- At fixed positive barrier, photocurrent and Richardson constant, the derivative of qV_ph/k with respect to the temperature T > 0 is ln(1 + x) − (2 + φ_B/kT) x/(1 + x), where x = (w/t²) exp(b/t). -/
theorem photovoltage_derivative_wrt_temperature (b t w : ℝ) (hb : 0 < b) (ht : 0 < t) (hw : 0 < w) :
    deriv (fun t ↦ t * log (1 + w / t ^ 2 * exp (b / t))) t = log (1 + w / t ^ 2 * exp (b / t)) - (2 + b / t) * (w / t ^ 2 * exp (b / t)) / (1 + w / t ^ 2 * exp (b / t)) := by
  have hder : HasDerivAt (fun t ↦ t * log (1 + w / t ^ 2 * exp (b / t))) _ t :=
    (hasDerivAt_id' _).fun_mul (((((hasDerivAt_const _ w).fun_div ((hasDerivAt_id' _).fun_pow 2) (by positivity)).fun_mul ((hasDerivAt_const _ b).fun_div (hasDerivAt_id' _) (by positivity)).exp).const_add 1).log (by positivity))
  rw [hder.deriv]
  field_simp
  ring

end PhotovoltageOffsetOfAPhotoemissionBarrier
